# On a Fixed Interval the Delta Gauge Is a Pseudometric for Continuous Energy Curves

Let $E$, $F$ and $G$ be energy curves, continuous on a common interval $[a,b]$ with $a<b$. Shift each curve so that its minimum on $[a,b]$ is zero, and let $\Delta$ be the root-mean-square difference of two shifted curves. Then

$$\Delta(E,F)=\Delta(F,E),\qquad \Delta(E,G)\le\Delta(E,F)+\Delta(F,G),$$

and $\Delta(E,F)=0$ exactly when $E$ and $F$ differ by a constant on $[a,b]$.

In electronic structure work the variable $x$ is typically the volume per atom, and $\Delta$ measures how far two codes or two pseudopotentials disagree about the energy–volume curve. For continuous curves compared on one shared interval, the triangle inequality means that two methods within $\delta$ of the same reference are within $2\delta$ of each other. If the interval is instead chosen afresh for each pair of curves, the three values of $\Delta$ refer to different intervals and the triangle inequality above does not apply to them.

## The shifted curves and their mean-square difference

Write $m_E=\min_{[a,b]}E$ and $\hat E(x)=E(x)-m_E$. The minimum is attained because $E$ is continuous on a closed bounded interval, so $\hat E\ge 0$ there and $\hat E$ reaches zero. With $L=b-a$, define

$$R(f)=\sqrt{\frac1L\int_a^b f(x)^2\,dx},\qquad \Delta(E,F)=R(\hat E-\hat F).$$

Symmetry follows from $(\hat E-\hat F)^2=(\hat F-\hat E)^2$.

## The triangle inequality from Cauchy–Schwarz

For continuous $f$ and $g$, put $A=\int_a^b f^2\,dx$, $B=\int_a^b fg\,dx$ and $C=\int_a^b g^2\,dx$. For every real $t$,

$$0\le\int_a^b (t f+g)^2\,dx=At^2+2Bt+C.$$

A quadratic that is never negative has a nonpositive discriminant, so $4B^2-4AC\le 0$, that is, $B^2\le AC$. If $A=0$, the expression is linear in $t$ and can stay nonnegative only if $B=0$, so the inequality still holds.

Dividing by $L^2$ and taking roots gives $B/L\le\sqrt{A/L}\,\sqrt{C/L}=R(f)R(g)$. Therefore

$$R(f+g)^2=\frac{A+2B+C}{L}\le R(f)^2+2R(f)R(g)+R(g)^2=\bigl(R(f)+R(g)\bigr)^2,$$

and $R(f+g)\le R(f)+R(g)$, since both sides are nonnegative. Taking $f=\hat E-\hat F$ and $g=\hat F-\hat G$, whose sum is $\hat E-\hat G$, gives the triangle inequality for $\Delta$.

## Curves at zero distance

Suppose that $f$ is continuous and $f(x)\neq 0$ at some $x$ in $[a,b]$. By continuity, $f^2$ exceeds half of $f(x)^2$ on a subinterval of positive length, so $\int_a^b f^2\,dx>0$ and $R(f)>0$. Hence $R(f)=0$ exactly when $f$ vanishes throughout $[a,b]$.

If $\Delta(E,F)=0$, then $\hat E=\hat F$ on the interval, which says that $E(x)=F(x)+(m_E-m_F)$. The curves differ by a constant.

Conversely, let $E(x)=F(x)+c$ on $[a,b]$. Let $E$ attain its minimum at $x_0$ and $F$ at $y_0$. Then

$$m_E=E(x_0)=F(x_0)+c\ge m_F+c,\qquad m_E\le E(y_0)=F(y_0)+c=m_F+c.$$

So $m_E=m_F+c$, the shifts remove the offset, and $\hat E=\hat F$. This gives $\Delta(E,F)=0$.

## A uniform energy error gives at most twice that error

Suppose that $|E(x)-F(x)|\le\varepsilon$ on $[a,b]$. With the same $x_0$ and $y_0$,

$$m_E\le E(y_0)\le m_F+\varepsilon,\qquad m_F\le F(x_0)\le m_E+\varepsilon,$$

so the minima differ by at most $\varepsilon$. The shifted curves then differ by at most $2\varepsilon$ at every point, one $\varepsilon$ coming from the curves and one from the minima. Consequently $\int_a^b(\hat E-\hat F)^2\,dx\le 4\varepsilon^2L$, and $\Delta(E,F)\le 2\varepsilon$.

## Energy curves and Delta as Lean definitions

The development uses Mathlib's real analysis and interval integrals.

```lean
import Mathlib

open Set MeasureTheory

namespace DeltaGauge

noncomputable section
```

An energy curve is a function `E : ℝ → ℝ`, defined on the whole real line, but only its values on `Icc a b`, the closed interval $[a,b]$, matter. The quantity $m_E$ is the infimum of those values.

```lean
/-- The lowest energy of the curve `E` on the interval `[a, b]`, for `a ≤ b` and `E`
continuous there. -/
def minEnergy (a b : ℝ) (E : ℝ → ℝ) : ℝ := sInf (E '' Icc a b)
```

The shifted curve $\hat E$ is called `aligned`. Its zero is the lowest energy within the interval. This may lie at an endpoint, and it is the equilibrium energy only if the interval contains the equilibrium volume.

```lean
/-- The energy curve measured from its lowest value on `[a, b]`. -/
def aligned (a b : ℝ) (E : ℝ → ℝ) (x : ℝ) : ℝ := E x - minEnergy a b E
```

The function `rms` is $R$, with the division by $b-a$ inside the square root. The result therefore has the units of energy, although the Lean reals carry no units themselves.

```lean
/-- The root-mean-square value of `f` over the interval `[a, b]`, for `a < b`. -/
def rms (a b : ℝ) (f : ℝ → ℝ) : ℝ := √((∫ x in a..b, f x ^ 2) / (b - a))
```

The gauge is $R$ applied to the difference of the shifted curves. Being a square root, it is nonnegative.

```lean
/-- The Delta gauge: the root-mean-square difference of two energy curves on `[a, b]`,
`a < b`, each measured from its own minimum. -/
def deltaGauge (a b : ℝ) (E F : ℝ → ℝ) : ℝ :=
  rms a b (fun x => aligned a b E x - aligned a b F x)
```

No equation of state, convexity or differentiability enters these definitions. A curve known only at a few computed volumes must first be fitted or interpolated, and the theorems then concern the resulting continuous function.

## Minima, continuity and the integral inequalities

The first lemma justifies the word "minimum". The image of the compact interval under a continuous function is compact, so it contains its infimum (`hc.sInf_mem`), and no value lies below that infimum (`csInf_le`). The case $a=b$ is allowed here.

```lean
variable {a b : ℝ} {E F G f g : ℝ → ℝ}

/-- A shifted continuous energy curve reaches zero on the interval and is nowhere negative
there. -/
theorem aligned_min (hab : a ≤ b) (hE : ContinuousOn E (Icc a b)) :
    (∃ x ∈ Icc a b, aligned a b E x = 0) ∧ ∀ x ∈ Icc a b, 0 ≤ aligned a b E x := by
  have hc : IsCompact (E '' Icc a b) := isCompact_Icc.image_of_continuousOn hE
  constructor
  · obtain ⟨x, hx, h⟩ := hc.sInf_mem ((nonempty_Icc.2 hab).image E)
    exact ⟨x, hx, sub_eq_zero.2 h⟩
  · intro x hx
    exact sub_nonneg.2 (csInf_le hc.bddBelow (mem_image_of_mem E hx))
```

Subtracting constants preserves continuity, so the difference of two shifted curves may be used as $f$ or $g$ in the integral lemmas.

```lean
/-- The difference of two shifted continuous energy curves is continuous. -/
theorem continuousOn_aligned_sub (hE : ContinuousOn E (Icc a b))
    (hF : ContinuousOn F (Icc a b)) :
    ContinuousOn (fun x => aligned a b E x - aligned a b F x) (Icc a b) :=
  (hE.sub continuousOn_const).sub (hF.sub continuousOn_const)
```

The next lemma is the expansion $At^2+2Bt+C$. The steps `h1`, `h2` and `h3` prove that the three terms are integrable, which follows from continuity. The integral is then split term by term and the constant factors are taken outside.

```lean
/-- For `f` and `g` continuous on `[a, b]`, the integrated square of `t f + g` is the sum of a
multiple of `t ^ 2`, a multiple of `t` and a constant, with the coefficients shown. -/
theorem integral_sq_combination (hab : a ≤ b) (hf : ContinuousOn f (Icc a b))
    (hg : ContinuousOn g (Icc a b)) (t : ℝ) :
    (∫ x in a..b, (t * f x + g x) ^ 2) =
      t ^ 2 * (∫ x in a..b, f x ^ 2) + 2 * t * (∫ x in a..b, f x * g x)
        + ∫ x in a..b, g x ^ 2 := by
  have h1 : IntervalIntegrable (fun x => t ^ 2 * f x ^ 2) volume a b :=
    (continuousOn_const.mul (hf.pow 2)).intervalIntegrable_of_Icc hab
  have h2 : IntervalIntegrable (fun x => 2 * t * (f x * g x)) volume a b :=
    (continuousOn_const.mul (hf.mul hg)).intervalIntegrable_of_Icc hab
  have h3 : IntervalIntegrable (fun x => g x ^ 2) volume a b :=
    (hg.pow 2).intervalIntegrable_of_Icc hab
  have h12 : IntervalIntegrable (fun x => t ^ 2 * f x ^ 2 + 2 * t * (f x * g x))
      volume a b := h1.add h2
  have e : (fun x => (t * f x + g x) ^ 2) =
      fun x => t ^ 2 * f x ^ 2 + 2 * t * (f x * g x) + g x ^ 2 := by
    funext x
    ring
  rw [e, intervalIntegral.integral_add h12 h3, intervalIntegral.integral_add h1 h2,
    intervalIntegral.integral_const_mul, intervalIntegral.integral_const_mul]
```

Cauchy–Schwarz follows as in the derivation above. The statement `key` says that the quadratic is nonnegative for every `t`, and `discrim_le_zero` turns this into the discriminant inequality, including the case $A=0$.

```lean
/-- The Cauchy–Schwarz inequality for continuous functions on an interval. -/
theorem cauchy_schwarz (hab : a ≤ b) (hf : ContinuousOn f (Icc a b))
    (hg : ContinuousOn g (Icc a b)) :
    (∫ x in a..b, f x * g x) ^ 2 ≤ (∫ x in a..b, f x ^ 2) * ∫ x in a..b, g x ^ 2 := by
  -- a quadratic that is never negative has a nonpositive discriminant
  have key : ∀ t : ℝ, 0 ≤ (∫ x in a..b, f x ^ 2) * (t * t)
      + (2 * ∫ x in a..b, f x * g x) * t + ∫ x in a..b, g x ^ 2 := by
    intro t
    have h0 : 0 ≤ ∫ x in a..b, (t * f x + g x) ^ 2 :=
      intervalIntegral.integral_nonneg hab (fun x _ => sq_nonneg _)
    rw [integral_sq_combination hab hf hg t] at h0
    linarith
  have hd := discrim_le_zero key
  unfold discrim at hd
  linarith
```

In the triangle inequality for `rms`, the auxiliary statement `aux` isolates the algebra in the four numbers $A$, $B$, $C$ and $L$. Its step `hm` is the bound on the cross term $B/L$, and `nlinarith` completes the comparison of squares. The expansion lemma with $t=1$ supplies the integral of $(f+g)^2$.

```lean
/-- For functions continuous on `[a, b]`, `a < b`, the root-mean-square value of a sum is at most
the sum of the root-mean-square values. -/
theorem rms_add_le (hab : a < b) (hf : ContinuousOn f (Icc a b))
    (hg : ContinuousOn g (Icc a b)) :
    rms a b (fun x => f x + g x) ≤ rms a b f + rms a b g := by
  have aux : ∀ A B C L : ℝ, 0 ≤ A → 0 ≤ C → 0 < L → B ^ 2 ≤ A * C →
      √((A + 2 * B + C) / L) ≤ √(A / L) + √(C / L) := by
    intro A B C L hA hC hL h
    -- the cross term is controlled by Cauchy–Schwarz
    have hm : B / L ≤ √(A / L) * √(C / L) := by
      rw [← Real.sqrt_mul (div_nonneg hA hL.le)]
      refine (le_abs_self _).trans (Real.abs_le_sqrt ?_)
      calc (B / L) ^ 2 = B ^ 2 / L ^ 2 := div_pow B L 2
        _ ≤ (A * C) / L ^ 2 := by gcongr
        _ = A / L * (C / L) := by ring
    have s1 := Real.sq_sqrt (div_nonneg hA hL.le)
    have s2 := Real.sq_sqrt (div_nonneg hC hL.le)
    have e : (A + 2 * B + C) / L = A / L + 2 * (B / L) + C / L := by ring
    rw [Real.sqrt_le_iff, e]
    exact ⟨by positivity, by nlinarith [hm, s1, s2]⟩
  have e := integral_sq_combination hab.le hf hg 1
  simp only [one_mul, one_pow, mul_one] at e
  simp only [rms]
  rw [e]
  exact aux _ _ _ _ (intervalIntegral.integral_nonneg hab.le (fun x _ => sq_nonneg _))
    (intervalIntegral.integral_nonneg hab.le (fun x _ => sq_nonneg _))
    (sub_pos.2 hab) (cauchy_schwarz hab.le hf hg)
```

The characterisation of zero rms value uses $a<b$ and continuity. In the forward direction, a nonzero value at `x` makes the integral strictly positive by `intervalIntegral.integral_pos`, which takes the place of the argument with a small subinterval. In the reverse direction, the integrand is zero throughout the interval.

```lean
/-- A continuous function has zero root-mean-square value exactly when it vanishes at every
point of the interval. -/
theorem rms_eq_zero_iff (hab : a < b) (hf : ContinuousOn f (Icc a b)) :
    rms a b f = 0 ↔ ∀ x ∈ Icc a b, f x = 0 := by
  constructor
  · intro h x hx
    by_contra hne
    have hx2 : 0 < f x ^ 2 := by positivity
    have hpos : 0 < ∫ x in a..b, f x ^ 2 :=
      intervalIntegral.integral_pos hab (hf.pow 2) (fun x _ => sq_nonneg _) ⟨x, hx, hx2⟩
    have hr : 0 < rms a b f := Real.sqrt_pos.2 (div_pos hpos (sub_pos.2 hab))
    exact hr.ne' h
  · intro h
    have h0 : (∫ x in a..b, f x ^ 2) = ∫ _x in a..b, (0 : ℝ) := by
      refine intervalIntegral.integral_congr fun x hx => ?_
      rw [uIcc_of_le hab.le] at hx
      simp [h x hx]
    unfold rms
    rw [h0]
    simp
```

## Symmetry, triangle inequality and zeros in one theorem

The main theorem takes $a<b$ and three curves continuous on $[a,b]$, and its conclusion is the conjunction of the three properties. In the last one, "differ by a constant" reads `∃ c : ℝ, ∀ x ∈ Icc a b, E x = F x + c`. Nothing is said about the curves beyond the interval.

Distinct curves can thus have $\Delta=0$, which is why the gauge is a pseudometric and not a metric. This suits total energies, whose zero depends on the method: a constant offset between two codes does not count as disagreement.

The proof has one part for each property. Symmetry rewrites the squared integrand. The triangle inequality inserts `F` between `E` and `G` and applies `rms_add_le`. For the zeros, `rms_eq_zero_iff` reduces the question to pointwise equality of the shifted curves. The forward direction supplies the constant $m_E-m_F$. In the converse, `linarith` combines the relations at `x₀` and `y₀`, which are the two inequalities that gave $m_E=m_F+c$.

```lean
/-- For continuous energy curves the Delta gauge is symmetric, obeys the triangle inequality,
and vanishes exactly when the two curves differ by a constant on the interval. -/
theorem deltaGauge_pseudometric (hab : a < b) (hE : ContinuousOn E (Icc a b))
    (hF : ContinuousOn F (Icc a b)) (hG : ContinuousOn G (Icc a b)) :
    deltaGauge a b E F = deltaGauge a b F E ∧
    deltaGauge a b E G ≤ deltaGauge a b E F + deltaGauge a b F G ∧
    (deltaGauge a b E F = 0 ↔ ∃ c : ℝ, ∀ x ∈ Icc a b, E x = F x + c) := by
  refine ⟨?_, ?_, ?_⟩
  · have e : (fun x => (aligned a b E x - aligned a b F x) ^ 2) =
        fun x => (aligned a b F x - aligned a b E x) ^ 2 := by
      funext x
      ring
    simp only [deltaGauge, rms]
    rw [e]
  · -- insert the intermediate curve `F`
    have e : (fun x => aligned a b E x - aligned a b G x) = fun x =>
        (aligned a b E x - aligned a b F x) + (aligned a b F x - aligned a b G x) := by
      funext x
      ring
    unfold deltaGauge
    rw [e]
    exact rms_add_le hab (continuousOn_aligned_sub hE hF) (continuousOn_aligned_sub hF hG)
  · unfold deltaGauge
    rw [rms_eq_zero_iff hab (continuousOn_aligned_sub hE hF)]
    obtain ⟨⟨x₀, hx₀, ex⟩, nE⟩ := aligned_min hab.le hE
    obtain ⟨⟨y₀, hy₀, ey⟩, nF⟩ := aligned_min hab.le hF
    simp only [aligned] at ex nE ey nF ⊢
    constructor
    · intro h
      exact ⟨minEnergy a b E - minEnergy a b F, fun x hx => by linarith [h x hx]⟩
    · -- a constant offset of the curves is also the offset of their minima
      rintro ⟨c, hc⟩ x hx
      linarith [hc x hx, hc x₀ hx₀, hc y₀ hy₀, nE y₀ hy₀, nF x₀ hx₀]
```

## The error bound in Lean

The final theorem assumes a pointwise bound `ε` on the difference of the curves over the whole interval. That `ε` is nonnegative need not be assumed, since it follows from the bound at the endpoint `a`. In a simulation, `ε` stands for a guaranteed limit on the energy difference at every volume in the range, for instance between a converged and a less converged calculation. The theorem takes this limit as given and does not derive it from a basis set or a sampling grid.

The step `hp` bounds the squared difference of the shifted curves by $(2\varepsilon)^2$, using the assumed bound at `x`, `x₀` and `y₀`. Monotonicity of the integral carries this over to the mean square, and the square root gives $2\varepsilon$.

```lean
/-- If two continuous energy curves agree within `ε` on the whole interval, their Delta gauge
is at most `2 ε`. -/
theorem deltaGauge_le_of_close (hab : a < b) (hE : ContinuousOn E (Icc a b))
    (hF : ContinuousOn F (Icc a b)) {ε : ℝ} (h : ∀ x ∈ Icc a b, |E x - F x| ≤ ε) :
    deltaGauge a b E F ≤ 2 * ε := by
  have hε : 0 ≤ ε := (abs_nonneg _).trans (h a (left_mem_Icc.2 hab.le))
  obtain ⟨⟨x₀, hx₀, ex⟩, nE⟩ := aligned_min hab.le hE
  obtain ⟨⟨y₀, hy₀, ey⟩, nF⟩ := aligned_min hab.le hF
  simp only [aligned] at ex nE ey nF
  -- the minima differ by at most `ε`, so the shifted curves differ by at most `2 ε`
  have hp : ∀ x ∈ Icc a b, (aligned a b E x - aligned a b F x) ^ 2 ≤ (2 * ε) ^ 2 := by
    intro x hx
    have h1 := abs_le.1 (h x hx)
    have h2 := abs_le.1 (h x₀ hx₀)
    have h3 := abs_le.1 (h y₀ hy₀)
    have h4 := nE y₀ hy₀
    have h5 := nF x₀ hx₀
    simp only [aligned]
    exact sq_le_sq' (by linarith [h1.1, h3.2]) (by linarith [h1.2, h2.1])
  have hi : IntervalIntegrable (fun x => (aligned a b E x - aligned a b F x) ^ 2)
      volume a b :=
    ((continuousOn_aligned_sub hE hF).pow 2).intervalIntegrable_of_Icc hab.le
  have hI : (∫ x in a..b, (aligned a b E x - aligned a b F x) ^ 2) ≤
      ∫ _x in a..b, (2 * ε) ^ 2 :=
    intervalIntegral.integral_mono_on hab.le hi
      (continuousOn_const.intervalIntegrable_of_Icc hab.le) hp
  rw [intervalIntegral.integral_const, smul_eq_mul] at hI
  simp only [deltaGauge, rms]
  rw [Real.sqrt_le_iff, div_le_iff₀ (sub_pos.2 hab)]
  exact ⟨by positivity, by linarith⟩

end

end DeltaGauge
```

```lean
#print axioms DeltaGauge.deltaGauge_pseudometric
-- 'DeltaGauge.deltaGauge_pseudometric' depends on axioms: [propext, Classical.choice, Quot.sound]
#print axioms DeltaGauge.deltaGauge_le_of_close
-- 'DeltaGauge.deltaGauge_le_of_close' depends on axioms: [propext, Classical.choice, Quot.sound]
```
